# A reduced resolvent is unique and commutes with exactly the operators that commute with H₀

A molecule with a symmetric Hamiltonian H₀ is placed in a weak perturbation V, and its level E₀ is followed to second order. The correction contains V twice and, between the two, a sum of the projectors onto all other levels, each divided by an energy difference. If U is a rotation, a reflection or a site permutation that commutes with H₀, does this sum of projectors commute with U as well? The question matters most when levels are degenerate, since the individual eigenvectors in the sum are then a matter of choice and need not transform simply under U.

For a Hermitian H₀ in finite dimension, let E_k be its distinct eigenvalues and P_k the projectors onto their eigenspaces. The operator between the two factors V is the reduced resolvent

R = Σ P_k / (E₀ − E_k), summed over all k with E_k ≠ E₀.

Write A = E₀ − H₀ for the shifted Hamiltonian, so that A = Σ (E₀ − E_k) P_k. Since the P_k are mutually orthogonal, multiplying the two sums gives

AR = RA = Σ P_k, summed over all k with E_k ≠ E₀.

This is the projector onto everything outside the level E₀. It leaves A and R unchanged, because neither has a component in that level. Hence

ARA = A,  RAR = R,  AR = RA.

These three equations mention no eigenvectors, and they are enough to settle the question. The argument below uses only addition and multiplication of operators, so it can be carried out in any ring.

```lean
import Mathlib

open Matrix

namespace ReducedResolventSymmetry
```

The three equations become the definition. In `IsReducedResolvent A R`, the field `inner` is ARA = A, `outer` is RAR = R, and `comm` is AR = RA. The type `S` is the ring of operators; it may be noncommutative, and it needs no inner product. The definition is a condition on a given pair and does not claim that every A has a suitable R. A nonzero A with A² = 0, for example, has none, because the equations would give A = ARA = A²R = 0. If A is invertible, R is the ordinary inverse; this is the case where E₀ is not an eigenvalue.

```lean
/-- `R` is a reduced resolvent of the shifted Hamiltonian `A`: it satisfies
`A R A = A` and `R A R = R`, and it commutes with `A`. -/
structure IsReducedResolvent {S : Type*} [Ring S] (A R : S) : Prop where
  inner : A * R * A = A
  outer : R * A * R = R
  comm : A * R = R * A
```

## From the Hamiltonian to its projector

It pays to treat two operators A and B at once, with reduced resolvents R and T, and an operator U that connects them:

AU = UB.

For B = A this says that U commutes with A. For an invertible U it says that B = U⁻¹AU, as in a change of basis. The first step is to show that U also connects the projectors AR and BT. Both ARU and UBT turn out to equal the doubly projected operator ARUBT.

For the first, note that BTB = B(BT), because T commutes with B. Then

ARU = RAU = RUB = RU(BTB) = RUB(BT) = RAU(BT) = ARU(BT).

For the second, insert ARA = A on the left:

U(BT) = AUT = (ARA)UT = AR(AU)T = AR(UB)T = ARU(BT).

Therefore ARU = U(BT). In the code, `hB` is the auxiliary identity for BTB, while `h1` and `h2` are the two chains. Each `calc` block follows its chain, with some neighbouring steps merged, and the last line joins the two results.

```lean
section General

variable {S : Type*} [Ring S] {A B R T U : S}

/-- If `U` intertwines `A` and `B`, it also intertwines the projectors `A R` and `B T`
built from their reduced resolvents. -/
theorem projector_intertwine (hR : IsReducedResolvent A R) (hT : IsReducedResolvent B T)
    (h : A * U = U * B) : A * R * U = U * (B * T) := by
  have hB : B * T * B = B * (B * T) := by rw [mul_assoc, hT.comm]
  -- both sides equal the doubly projected operator `A R U B T`
  have h1 : A * R * U = A * R * U * (B * T) := by
    calc A * R * U = R * (A * U) := by rw [hR.comm, mul_assoc]
      _ = R * (U * (B * T * B)) := by rw [h, hT.inner]
      _ = R * (U * B) * (B * T) := by rw [hB]; simp only [mul_assoc]
      _ = A * R * U * (B * T) := by rw [← h, hR.comm]; simp only [mul_assoc]
  have h2 : U * (B * T) = A * R * U * (B * T) := by
    calc U * (B * T) = A * U * T := by rw [h, mul_assoc]
      _ = A * R * A * U * T := by rw [hR.inner]
      _ = A * R * (A * U) * T := by simp only [mul_assoc]
      _ = A * R * U * (B * T) := by rw [h]; simp only [mul_assoc]
  exact h1.trans h2.symm
```

## From the projector to the resolvent

The projectors now carry U through the resolvents themselves. Start from RAR = R, move U across the projector, use the connection between A and B, and move U across the projector once more:

RU = R(ARU) = R(UBT) = R(UB)T = R(AU)T = (ARU)T = (UBT)T = U(TBT) = UT.

The fifth equality uses RA = AR, and the one before the last uses BT = TB. The result is

RU = UT.

The theorem states this for any A and B in the ring that have reduced resolvents, and for any U that connects them. In particular U need not be unitary or even invertible, so it may be a projector onto a symmetry species as well as a group operation. The identity `hp` is the projector relation just obtained, and it enters the `calc` chain twice, as it does above.

```lean
/-- If `U` intertwines `A` and `B`, it also intertwines their reduced resolvents. -/
theorem resolvent_intertwine (hR : IsReducedResolvent A R) (hT : IsReducedResolvent B T)
    (h : A * U = U * B) : R * U = U * T := by
  have hp := projector_intertwine hR hT h
  calc R * U = R * (A * R * U) := by rw [← mul_assoc, ← mul_assoc, hR.outer]
    _ = R * (U * (B * T)) := by rw [hp]
    _ = R * (U * B) * T := by simp only [mul_assoc]
    _ = A * R * U * T := by rw [← h, hR.comm]; simp only [mul_assoc]
    _ = U * (B * T) * T := by rw [hp]
    _ = U * (T * B * T) := by rw [hT.comm]; simp only [mul_assoc]
    _ = U * T := by rw [hT.outer]
```

## One operator, one reduced resolvent

Suppose that R and T are both reduced resolvents of the same A. The identity satisfies A·1 = 1·A, so the previous result with B = A and U = 1 gives

R·1 = 1·T,

which is R = T. The spectral sum at the beginning is therefore the only solution of the three equations for its A, and it does not depend on how a basis is chosen inside a degenerate level. The Lean proof makes the same substitution through `(U := 1)`.

```lean
/-- Two reduced resolvents of the same operator are equal. -/
theorem resolvent_unique (hR : IsReducedResolvent A R) (hT : IsReducedResolvent A T) :
    R = T := by
  -- the identity intertwines `A` with itself
  have h := resolvent_intertwine (U := 1) hR hT (by rw [mul_one, one_mul])
  rwa [mul_one, one_mul] at h
```

## Symmetry in both directions

Taking B = A and T = R gives inheritance: if AU = UA, then RU = UR. For the converse, exchange the letters A and R in the three equations. The first two trade places and the third is read backwards, so A is a reduced resolvent of R. The same argument then shows that RU = UR implies AU = UA.

In Lean the exchanged statement is `hA`, and the two directions of the equivalence are the same theorem applied to `hR` and to `hA`.

```lean
/-- An operator commutes with `A` exactly when it commutes with the reduced resolvent
of `A`. -/
theorem commute_iff (hR : IsReducedResolvent A R) :
    A * U = U * A ↔ R * U = U * R := by
  -- the defining equations are symmetric under exchange of `A` and `R`
  have hA : IsReducedResolvent R A := ⟨hR.outer, hR.inner, hR.comm.symm⟩
  exact ⟨resolvent_intertwine hR hR, resolvent_intertwine hA hA⟩
```

An operator that reverses the sign of A is handled by the two-operator form. Let AU = −UA. This can be read as AU = U(−A), so U connects A with B = −A. The reduced resolvent of −A is −R, since for instance

(−A)(−R)(−A) = −ARA = −A.

Hence RU = U(−R) = −UR. Sublattice symmetry of a hopping model is an example at E₀ = 0, where A = −H₀: the operator that changes the sign of the amplitude on one sublattice anticommutes with a Hamiltonian that only hops between sublattices. The condition concerns A and not H₀, so a nonzero energy shift generally spoils it.

The code proves the three equations for −A and −R as `hn` and then applies the resolvent relation.

```lean
/-- An operation that anticommutes with `A` also anticommutes with the reduced resolvent
of `A`. -/
theorem anticommute_inherited (hR : IsReducedResolvent A R) (h : A * U = -(U * A)) :
    R * U = -(U * R) := by
  -- `-R` is the reduced resolvent of `-A`, and `U` intertwines `A` with `-A`
  have hn : IsReducedResolvent (-A) (-R) :=
    ⟨by rw [neg_mul_neg, mul_neg, hR.inner], by rw [neg_mul_neg, mul_neg, hR.outer],
      by rw [neg_mul_neg, neg_mul_neg, hR.comm]⟩
  have h' := resolvent_intertwine hR hn (U := U) (by rw [mul_neg]; exact h)
  rwa [mul_neg] at h'
```

Uniqueness also settles self-adjointness. Let A† = A and take the adjoint of each of the three equations. Reversing the order of the factors gives

AR†A = A,  R†AR† = R†,  R†A = AR†.

So R† is another reduced resolvent of A, and it must equal R. In Lean the adjoint is `star`, and `StarRing` supplies the rule that it reverses products. The hypothesis `star A = A` describes a Hermitian H₀ with a real reference energy.

```lean
/-- The reduced resolvent of a self-adjoint operator is self-adjoint. -/
theorem selfAdjoint_inherited [StarRing S] (hR : IsReducedResolvent A R)
    (hA : star A = A) : star R = R := by
  -- taking adjoints of the three equations shows that `star R` solves them too
  have h : IsReducedResolvent (star A) (star R) :=
    ⟨by rw [← star_mul, ← star_mul, ← mul_assoc, hR.inner],
      by rw [← star_mul, ← star_mul, ← mul_assoc, hR.outer],
      by rw [← star_mul, ← star_mul, hR.comm]⟩
  rw [hA] at h
  exact resolvent_unique h hR

end General
```

## The statement for H₀ and E₀

It remains to return from A to the Hamiltonian. The energy E₀ multiplies the identity, so it drops out of a commutator:

(E₀ − H₀)U − U(E₀ − H₀) = −(H₀U − UH₀).

One side vanishes exactly when the other does, and so U commutes with A exactly when it commutes with H₀.

In the theorem, `K` is a commutative ring of scalars, usually ℝ or ℂ, and `Algebra K S` lets a scalar multiply an operator and commute with it. The expression `E₀ • (1 : S) - H₀` is A. The sign convention is therefore E₀ − H₀; the opposite convention changes the sign of R. Given one reduced resolvent R, the theorem states two things: for every U, commuting with H₀ is equivalent to commuting with R, and every R' that satisfies the same three equations equals R. The equivalence `key` removes the energy shift, after which the earlier results apply.

The existence of R is a hypothesis. The spectral sum supplies it for Hermitian matrices. An unbounded Hamiltonian, which acts only on part of an infinite-dimensional space, is not an element of a ring of operators in this sense and is not covered.

For a finite-dimensional Hermitian model this bears directly on Rayleigh–Schrödinger theory: if V commutes with U too, so does the product VRV. When this holds for every operation U of a symmetry group, the second-order operator does not mix different symmetry species.

```lean
/-- Let `R` be a reduced resolvent of `H₀` at the energy `E₀`. An operator commutes with
`H₀` exactly when it commutes with `R`, and every reduced resolvent of `H₀` at `E₀`
equals `R`. -/
theorem reducedResolvent_symmetry_and_uniqueness {K S : Type*} [CommRing K] [Ring S]
    [Algebra K S] {H₀ R : S} {E₀ : K} (hR : IsReducedResolvent (E₀ • (1 : S) - H₀) R) :
    (∀ U : S, H₀ * U = U * H₀ ↔ R * U = U * R) ∧
      ∀ R' : S, IsReducedResolvent (E₀ • (1 : S) - H₀) R' → R' = R := by
  refine ⟨fun U => ?_, fun R' hR' => resolvent_unique hR' hR⟩
  -- the energy shift is a scalar, so it does not affect commutation
  have key : (E₀ • (1 : S) - H₀) * U = U * (E₀ • (1 : S) - H₀) ↔ H₀ * U = U * H₀ := by
    rw [sub_mul, mul_sub, smul_mul_assoc, mul_smul_comm, one_mul, mul_one, sub_right_inj]
  exact key.symm.trans (commute_iff hR)
```

## Two sites and one particle

Let a particle hop between two sites with amplitude −1. In the site basis, with matrix rows separated by semicolons,

H₀ = [0, −1; −1, 0].

```lean
/-- The Hamiltonian of one particle hopping between two sites with amplitude `-1`. -/
def dimer : Matrix (Fin 2) (Fin 2) ℝ := !![0, -1; -1, 0]
```

Exchanging the sites is the matrix

W = [0, 1; 1, 0],

called `siteSwap` in the code. Here W = −H₀, so the two certainly commute.

```lean
/-- The exchange of the two sites. -/
def siteSwap : Matrix (Fin 2) (Fin 2) ℝ := !![0, 1; 1, 0]
```

The normalised eigenvectors are (1, 1)/√2 with energy −1 and (1, −1)/√2 with energy +1. Choose the lower level, E₀ = −1. Then

A = −1 − H₀ = [−1, 1; 1, −1].

The spectral sum has one term, with denominator −1 − 1 = −2:

R = −½ · ½ [1, −1; −1, 1] = [−1/4, 1/4; 1/4, −1/4].

Thus R = A/4. Squaring gives A² = −2A, hence A³ = 4A, and the three equations can be read off:

ARA = A³/4 = A,  RAR = A³/16 = A/4 = R,  AR = A²/4 = RA.

The exchange passes through R as it should:

RW = WR = [1/4, −1/4; −1/4, 1/4].

To see R at work, add site energies 0.1 and −0.1, so that V = [0.1, 0; 0, −0.1]. Applied to the lower state, V gives 0.1 times the upper one. The first-order correction vanishes, and the second-order correction is

0.1 · (−½) · 0.1 = −0.005.

The estimate −1.005 compares with the exact lower energy −√1.01 ≈ −1.00499.

The theorem for this model confirms the three equations for the explicit R and the relation H₀W = WH₀. Its proof first computes A as `hA` and then compares the matrices entry by entry.

```lean
/-- The two-site hopping Hamiltonian has an explicit reduced resolvent at the energy `-1`,
and it commutes with the exchange of the sites. -/
theorem isReducedResolvent_witness :
    IsReducedResolvent ((-1 : ℝ) • (1 : Matrix (Fin 2) (Fin 2) ℝ) - dimer)
      !![-1/4, 1/4; 1/4, -1/4] ∧ dimer * siteSwap = siteSwap * dimer := by
  have hA : (-1 : ℝ) • (1 : Matrix (Fin 2) (Fin 2) ℝ) - dimer = !![-1, 1; 1, -1] := by
    ext i j
    fin_cases i <;> fin_cases j <;> simp [dimer, Matrix.one_fin_two]
  rw [hA]
  refine ⟨⟨?_, ?_, ?_⟩, ?_⟩ <;>
    (ext i j
     fin_cases i <;> fin_cases j <;>
       norm_num [dimer, siteSwap, Matrix.mul_apply, Fin.sum_univ_succ])
```

## What fails when A and R need not commute

The equation AR = RA carries real content. Take

A = [1, 0; 0, 0],  X = [1, 1; 0, 0],  U = [1, 0; 0, −1].

Direct multiplication gives AX = X and XA = A. Therefore AXA = A and XAX = X, so X satisfies the first two equations. But A is itself a projector, so R = A satisfies them too, and X ≠ A. Uniqueness is lost.

Symmetry is lost as well. The reflection U commutes with A, whereas

XU = [1, −1; 0, 0],  UX = [1, 1; 0, 0].

Physically, X is a projector onto the same state as A, but along a slanted direction that the reflection does not preserve. Commutation with A excludes such a choice.

The Lean statement collects these facts for the three matrices. The equalities are checked entry by entry, and each of the two inequalities is settled by the upper right entry.

```lean
/-- Without the condition `A R = R A` both conclusions fail: here `A` and `X` are two
different solutions `R` of `A R A = A` and `R A R = R`, and `U` commutes with `A` but not
with `X`. -/
theorem commutation_needed :
    let A : Matrix (Fin 2) (Fin 2) ℝ := !![1, 0; 0, 0]
    let X : Matrix (Fin 2) (Fin 2) ℝ := !![1, 1; 0, 0]
    let U : Matrix (Fin 2) (Fin 2) ℝ := !![1, 0; 0, -1]
    A * A * A = A ∧ A * X * A = A ∧ X * A * X = X ∧ X ≠ A ∧
      A * U = U * A ∧ X * U ≠ U * X := by
  intro A X U
  refine ⟨?_, ?_, ?_, ?_, ?_, ?_⟩
  case refine_4 =>
    intro h
    have h01 := congrFun (congrFun h 0) 1
    norm_num [A, X] at h01
  case refine_6 =>
    -- the upper right entries are `-1` and `1`
    intro h
    have h01 := congrFun (congrFun h 0) 1
    norm_num [X, U, Matrix.mul_apply, Fin.sum_univ_succ] at h01
  all_goals
    ext i j
    fin_cases i <;> fin_cases j <;>
      norm_num [A, X, U, Matrix.mul_apply, Fin.sum_univ_succ]

end ReducedResolventSymmetry
```

```lean
#print axioms ReducedResolventSymmetry.anticommute_inherited
#print axioms ReducedResolventSymmetry.selfAdjoint_inherited
#print axioms ReducedResolventSymmetry.reducedResolvent_symmetry_and_uniqueness
#print axioms ReducedResolventSymmetry.commutation_needed
```

```
'ReducedResolventSymmetry.anticommute_inherited' depends on axioms: [propext]
'ReducedResolventSymmetry.selfAdjoint_inherited' depends on axioms: [propext]
'ReducedResolventSymmetry.reducedResolvent_symmetry_and_uniqueness' depends on axioms: [propext, Quot.sound]
'ReducedResolventSymmetry.commutation_needed' depends on axioms: [propext, Classical.choice, Quot.sound]
```
